import Mathlib

/-!
# Local-field slowing of Debye relaxation

A homogeneous, isotropic, linear film has a Lorentz local field, an instantaneous background of strength A ≥ 0, and dipoles of strength B relaxing with molecular time τ, where A + B < 1. Its relative permittivity k at angular frequency ω obeys (k − 1)/(k + 2) = A + B/(1 − iωτ). Thus A = 1 − 3/(k∞ + 2), with k∞ the high-frequency permittivity.

This gives Debye relaxation with time τ_obs = rτ, slowing ratio r = 1/(1 − g) and coupling g = B(k∞ + 2)/3. The crossover is g = 1/2, where r = 2. The loss is k″ = Δk·x/(1 + x²), with Δk the static permittivity minus k∞.

In the theorems, x = ωτ_obs, b = B, a = k∞ and u = k∞ − 1.
-/

open Real

namespace LocalFieldSlowingOfDebyeRelaxation

/-- For x = ωτ_obs > 0, the normalized loss k″/Δk = x/(1 + x²) has derivative (1 − x²)/(1 + x²)² with respect to x. -/
theorem normalized_loss_slope (x : ℝ) (hx : 0 < x) :
    deriv (fun x ↦ x / (1 + x ^ 2)) x = (1 - x ^ 2) / (1 + x ^ 2) ^ 2 := by
  have hder : HasDerivAt (fun x ↦ x / (1 + x ^ 2)) _ x :=
    (hasDerivAt_id' _).fun_div (((hasDerivAt_id' _).fun_pow 2).const_add 1) (by positivity)
  rw [hder.deriv]
  ring

/-- At fixed dipole strength b > 0 with b ≠ 1, the derivative of the slowing ratio r = 1/(1 − b(u + 3)/3) with respect to u = k∞ − 1, taken at u = 0, is b/(3(1 − b)²). -/
theorem slowing_ratio_slope_at_zero_background (b : ℝ) (hb : 0 < b) (hne : 1 - b * (0 + 3) / 3 ≠ 0) (hne1 : 3 * (1 - b) ≠ 0)
    (hne2 : 1 - b ≠ 0) :
    deriv (fun u ↦ 1 / (1 - b * (u + 3) / 3)) 0 = 1 / (1 - b) * b / (3 * (1 - b)) := by
  have hder : HasDerivAt (fun u ↦ 1 / (1 - b * (u + 3) / 3)) _ 0 :=
    (hasDerivAt_const _ 1).fun_div (((((hasDerivAt_id' _).add_const 3).const_mul b).div_const 3).const_sub 1) (by positivity)
  rw [hder.deriv]
  grind

/-- For positive dipole strength b and positive high-frequency permittivity a different from k_c = 3/b − 2, the slowing ratio 1/(1 − b(a + 2)/3) equals (k_c + 2)/(k_c − a). -/
theorem slowing_ratio_in_terms_of_critical_permittivity (a b : ℝ) (ha : 0 < a) (hb : 0 < b) (hne : 1 - b * (a + 2) / 3 ≠ 0)
    (hne1 : 3 / b - 2 - a ≠ 0) :
    1 / (1 - b * (a + 2) / 3) = 3 / b / (3 / b - 2 - a) := by
  field_simp
  ring

/-- For dipole strength b > 0, the expression 1 − 3/(k∞ + 2) for the background strength A equals 1 − 2b at the crossover value k∞ = 3/(2b) − 2. -/
theorem background_strength_at_crossover (b : ℝ) (hb : 0 < b) (hne : 3 / (2 * b) - 2 + 2 ≠ 0) :
    1 - 3 / (3 / (2 * b) - 2 + 2) = 1 - 2 * b := by
  field_simp
  ring

end LocalFieldSlowingOfDebyeRelaxation
